import Mathlib

/-!
# Invariants of a diagonal traceless quadrupolar order tensor

A model point defect at a site of symmetry T_d in a cubic semiconductor has as its order parameter a dimensionless, real, traceless tensor Q = diag(q1, q2, q3), taken to be diagonal in the cube axes. Orthonormal coordinates x, y are introduced by q1 = −x/√6 + y/√2, q2 = −x/√6 − y/√2, q3 = 2x/√6. The site group permutes q1, q2, q3 and so acts on the (x, y) plane as C₃ᵥ, with invariants J1 = x² + y² and J2 = x³ − 3xy². If only the rotations C₃ act, J3 = 3x²y − y³ is a third invariant. The symbol lam is the variable λ of the characteristic polynomial det(λ·1 − Q). The number u, here positive, is the amplitude of the uniaxial tensor Q = diag(−u, −u, 2u).
-/

open Real

namespace InvariantsOfADiagonalTracelessQuadrupolar

/-- The characteristic polynomial of Q, (λ − q1)(λ − q2)(λ − q3), equals λ³ − J1·λ/2 − J2/(3√6). -/
theorem characteristic_polynomial_in_terms_of_invariants (x y lam J1 J2 q1 q2 q3 : ℝ) (eJ1 : J1 = x ^ 2 + y ^ 2)
    (eJ2 : J2 = x ^ 3 - 3 * x * y ^ 2) (eq1 : q1 = (-x) / √6 + y / √2)
    (eq2 : q2 = (-x) / √6 - y / √2) (eq3 : q3 = 2 * x / √6) :
    (lam - q1) * (lam - q2) * (lam - q3) = lam ^ 3 - J1 * lam / 2 - J2 / (3 * √6) := by
  subst eq3 eq2 eq1 eJ2 eJ1
  grind

/-- For the uniaxial tensor diag(−u, −u, 2u) with u > 0, the cubic invariant √6·tr Q³ equals 6√6·u³. -/
theorem cubic_invariant_of_uniaxial_tensor (u : ℝ) (hu : 0 < u) :
    √6 * (2 * (-u) ^ 3 + (2 * u) ^ 3) = 6 * √6 * u ^ 3 := by
  ring

/-- For the uniaxial tensor diag(−u, −u, 2u) with u > 0, the cube of the quadratic invariant tr Q² equals the square of the cubic invariant 6√6·u³. -/
theorem uniaxial_quadratic_invariant_cubed_eq_cubic_invariant_squared (u : ℝ) (hu : 0 < u) :
    (2 * (-u) ^ 2 + (2 * u) ^ 2) ^ 3 = (6 * √6 * u ^ 3) ^ 2 := by
  field_simp
  rw [Real.sq_sqrt (by positivity)]
  ring

end InvariantsOfADiagonalTracelessQuadrupolar
